import Mathlib

/-!
# First harmonic of the stress above a periodic misfit array

Parallel edge misfit lines with spacing L lie at depth d below the flat, traction-free surface of a film. Their Burgers vector, of length B, lies in the interface and normal to the lines, which stretch the film. Film and substrate form one isotropic, linear elastic half-space in plane strain, with shear modulus g and Poisson ratio v. The coordinate x runs normal to the lines, and z points down from the surface. The normal stresses along x and z are sx and sz, with tension positive. The first harmonic of the Airy stress function is f(z) cos(2πx/L), and the theorems use the form of f between the surface and the lines. With q = 2πd/L and S = 4gB/((1 − v)L), the coefficient of cos(2πx/L) in sx at the surface is S(1 − q)exp(−q).
-/

open Real

namespace FirstHarmonicOfTheStressAbove

/-- With the out-of-plane normal stress v(sx + sz) and Young's modulus 2g(1 + v), the normal strain along x from Hooke's law equals ((1 − v)sx − v sz)/(2g). -/
theorem plane_strain_hooke_law (g v sx sz : ℝ) (hg : 0 < g) (hv : 0 < v) :
    (sx - v * (v * (sx + sz) + sz)) / (2 * g * (1 + v)) = ((1 - v) * sx - v * sz) / (2 * g) := by
  field_simp
  ring

/-- The amplitude f of the Airy function's first harmonic is zero at the surface z = 0. -/
theorem airy_amplitude_zero_at_surface (d L B g v : ℝ) (hd : 0 < d) (hL : 0 < L) (hB : 0 < B) (hg : 0 < g) (hv : 0 < v)
    (hne : (1 - v) * L ≠ 0) :
    4 * g * B / ((1 - v) * L) / (4 * (2 * π / L)) * (0 - d) * exp (2 * π / L * (0 - d)) + 4 * g * B / ((1 - v) * L) / (4 * (2 * π / L)) * (d - (1 - 2 * (2 * π / L) * d) * 0) * exp ((-(2 * π / L)) * (0 + d)) = 0 := by
  ring

/-- The derivative of the amplitude f with respect to the depth coordinate z is zero at the surface z = 0. -/
theorem airy_amplitude_deriv_zero_at_surface (d L B g v : ℝ) (hd : 0 < d) (hL : 0 < L) (hB : 0 < B) (hg : 0 < g) (hv : 0 < v)
    (hne : (1 - v) * L ≠ 0) :
    deriv (fun z ↦ 4 * g * B / ((1 - v) * L) / (4 * (2 * π / L)) * (z - d) * exp (2 * π / L * (z - d)) + 4 * g * B / ((1 - v) * L) / (4 * (2 * π / L)) * (d - (1 - 2 * (2 * π / L) * d) * z) * exp ((-(2 * π / L)) * (z + d))) 0 = 0 := by
  have hder : HasDerivAt (fun z ↦ 4 * g * B / ((1 - v) * L) / (4 * (2 * π / L)) * (z - d) * exp (2 * π / L * (z - d)) + 4 * g * B / ((1 - v) * L) / (4 * (2 * π / L)) * (d - (1 - 2 * (2 * π / L) * d) * z) * exp ((-(2 * π / L)) * (z + d))) _ 0 :=
    ((((hasDerivAt_id' _).sub_const d).const_mul (4 * g * B / ((1 - v) * L) / (4 * (2 * π / L)))).fun_mul (((hasDerivAt_id' _).sub_const d).const_mul (2 * π / L)).exp).fun_add (((((hasDerivAt_id' _).const_mul (1 - 2 * (2 * π / L) * d)).const_sub d).const_mul (4 * g * B / ((1 - v) * L) / (4 * (2 * π / L)))).fun_mul (((hasDerivAt_id' _).add_const d).const_mul (-(2 * π / L))).exp)
  rw [hder.deriv]
  ring

/-- The derivative with respect to q of the surface stress coefficient divided by S, (1 − q)exp(−q), is (q − 2)exp(−q). -/
theorem deriv_scaled_surface_stress_coefficient (q : ℝ) (hq : 0 < q) :
    deriv (fun q ↦ (1 - q) * exp (-q)) q = (q - 2) * exp (-q) := by
  have hder : HasDerivAt (fun q ↦ (1 - q) * exp (-q)) _ q :=
    ((hasDerivAt_id' _).const_sub 1).fun_mul (hasDerivAt_id' _).fun_neg.exp
  rw [hder.deriv]
  ring

end FirstHarmonicOfTheStressAbove
